import Mathlib

/-!
# Conversion in an ALD half-reaction: rate laws and sensitivity to temperature and barrier

In an atomic layer deposition (ALD) half-reaction, adsorbed complexes react irreversibly during a pulse of length t at constant temperature T. The rate constant is r = ν·exp(−E/kT), with barrier E, Boltzmann's constant k and a temperature-independent prefactor ν. The conversion θ is the fraction of sites that have reacted; first-order kinetics gives θ = 1 − exp(−νt·exp(−E/kT)) at the end of the pulse. The onset temperature is where θ reaches a prescribed target. If sites have different barriers, the onset shift under a small common barrier error involves a mean barrier, weighted by site fraction times r·exp(−rt).

In the theorems, rr is r, a is the product νt, ea is E, and tau is the thermal energy kT. The symbol ts is the time since the pulse began; in the theorem on the weight it is the pulse length t. All are positive.
-/

open Real

namespace ConversionInAnAldHalfReaction

/-- The conversion θ = 1 − exp(−rr·ts) satisfies the first-order rate law: its derivative with respect to the time ts equals rr·(1 − θ). -/
theorem first_order_conversion_satisfies_rate_law (ts rr : ℝ) (hts : 0 < ts) (hrr : 0 < rr) :
    deriv (fun ts ↦ 1 - exp ((-rr) * ts)) ts = rr * (1 - (1 - exp ((-rr) * ts))) := by
  have hder : HasDerivAt (fun ts ↦ 1 - exp ((-rr) * ts)) _ ts :=
    ((hasDerivAt_id' _).const_mul (-rr)).exp.const_sub 1
  rw [hder.deriv]
  ring

/-- At fixed barrier and fixed νt, the derivative of the end-of-pulse first-order conversion θ with respect to the thermal energy kT is (1 − θ)·rt·E/(kT)², where rt = a·exp(−ea/tau). -/
theorem conversion_derivative_wrt_thermal_energy (a ea tau : ℝ) (ha : 0 < a) (hea : 0 < ea) (htau : 0 < tau) :
    deriv (fun tau ↦ 1 - exp ((-a) * exp ((-ea) / tau))) tau = exp ((-a) * exp ((-ea) / tau)) * a * exp ((-ea) / tau) * ea / tau ^ 2 := by
  have hder : HasDerivAt (fun tau ↦ 1 - exp ((-a) * exp ((-ea) / tau))) _ tau :=
    (((hasDerivAt_const _ (-ea)).fun_div (hasDerivAt_id' _) (by positivity)).exp.const_mul (-a)).exp.const_sub 1
  rw [hder.deriv]
  ring

/-- At fixed temperature and fixed νt, the derivative of the end-of-pulse first-order conversion θ with respect to the barrier E is −(1 − θ)·rt/(kT), where rt = a·exp(−ea/tau). -/
theorem conversion_derivative_wrt_barrier (a ea tau : ℝ) (ha : 0 < a) (hea : 0 < ea) (htau : 0 < tau) :
    deriv (fun ea ↦ 1 - exp ((-a) * exp ((-ea) / tau))) ea = (-exp ((-a) * exp ((-ea) / tau))) * a * exp ((-ea) / tau) / tau := by
  have hder : HasDerivAt (fun ea ↦ 1 - exp ((-a) * exp ((-ea) / tau))) _ ea :=
    (((hasDerivAt_id' _).fun_neg.div_const tau).exp.const_mul (-a)).exp.const_sub 1
  rw [hder.deriv]
  ring

/-- The conversion θ = rr·ts/(1 + rr·ts) satisfies the second-order rate law: its derivative with respect to the time ts equals rr·(1 − θ)². -/
theorem second_order_conversion_satisfies_rate_law (ts rr : ℝ) (hts : 0 < ts) (hrr : 0 < rr) :
    deriv (fun ts ↦ rr * ts / (1 + rr * ts)) ts = rr * (1 - rr * ts / (1 + rr * ts)) ^ 2 := by
  have hder : HasDerivAt (fun ts ↦ rr * ts / (1 + rr * ts)) _ ts :=
    ((hasDerivAt_id' _).const_mul rr).fun_div (((hasDerivAt_id' _).const_mul rr).const_add 1) (by positivity)
  rw [hder.deriv]
  field_simp
  ring

/-- At fixed pulse length ts, the derivative of the weight rr·exp(−rr·ts) with respect to the rate constant rr is (1 − rr·ts)·exp(−rr·ts). -/
theorem site_weight_derivative_wrt_rate_constant (ts rr : ℝ) (hts : 0 < ts) (hrr : 0 < rr) :
    deriv (fun rr ↦ rr * exp ((-rr) * ts)) rr = (1 - rr * ts) * exp ((-rr) * ts) := by
  have hder : HasDerivAt (fun rr ↦ rr * exp ((-rr) * ts)) _ rr :=
    (hasDerivAt_id' _).fun_mul ((hasDerivAt_id' _).fun_neg.mul_const ts).exp
  rw [hder.deriv]
  ring

end ConversionInAnAldHalfReaction
